import Mathlib

/-!
# Mach–Zehnder modulator with drive-dependent loss

Two arm fields of the same frequency, polarisation and mode interfere at an output port of a Mach–Zehnder modulator. The port is bright without drive and darker at the phase shift π. The reference arm is lossless. The driven arm is lossless without drive, and r is its amplitude transmission at the phase shift π. The second coupler divides power equally, and the input power is 1.

With an equal first coupler, the extinction ratio between the two settings is 4/(1 − r)². Reading the transmission from this value as if the loss were the same at both settings gives the apparent amplitude transmission (1 + r)/(3 − r).

If the first coupler instead sends amplitudes into the driven and reference arms in the ratio 1 : r, the port is completely dark at π, and its power without drive is (1 + r)²/(2(1 + r²)).
-/

open Real

namespace MachZehnderModulatorWithDriveDependent

/-- The apparent amplitude transmission of the driven arm minus its true value r at the phase shift π is (1 − r)²/(3 − r). -/
theorem apparent_transmission_sub_true_transmission (r : ℝ) (hr : 0 < r) (hne : 3 - r ≠ 0) :
    (1 + r) / (3 - r) - r = (1 - r) ^ 2 / (3 - r) := by
  field_simp
  ring

/-- With the unequal first coupler, the bright power equals the unit input power minus (1 − r)²/(2(1 + r²)). -/
theorem bright_power_eq_one_sub_deficit (r : ℝ) (hr : 0 < r) :
    (1 + r) ^ 2 / (2 * (1 + r ^ 2)) = 1 - (1 - r) ^ 2 / (2 * (1 + r ^ 2)) := by
  field_simp
  ring

end MachZehnderModulatorWithDriveDependent
